import Mathlib

/-!
# Second-order Renner–Teller shifts and spin–orbit splitting in a ²Π state

A linear triatomic molecule in an isolated ²Π state bends harmonically; stretching and rotation are omitted. Here ww is the bending wavenumber, ee the Renner parameter, NN = v + 1 with v the bending quantum number, and KK = l + Λ the sum of vibrational and orbital (Λ = ±1) axial angular momenta; all four are taken positive. The variable aa = AΣ is the spin–orbit constant times the spin projection ±½. Put g = ee·ww/2.

Two second-order perturbation results are premises. A unique level (NN = KK) has energy ww·KK + aa − g²·KK(KK + 1)/(2(ww − aa)). With aa neglected in the denominators, the diagonal shift of component Λ = +1 is g²[n₋(n₋ − 1) − (n₊ + 1)(n₊ + 2)]/(2ww), where n± = [NN − 1 ± (KK − Λ)]/2 count circular bending quanta. For Λ = −1, n₊ and n₋ are interchanged in this shift.
-/

open Real

namespace SecondOrderRennerTellerShiftsAnd

/-- The derivative of the second-order energy of a unique level with respect to the spin–orbit term aa, at aa = 0, is 1 − ee²·KK(KK + 1)/8. -/
theorem unique_level_spin_orbit_reduction_factor (ww ee KK : ℝ) (hww : 0 < ww) (hee : 0 < ee) (hKK : 0 < KK) (hne : 2 * (ww - 0) ≠ 0) :
    deriv (fun aa ↦ ww * KK + aa - (ee * ww / 2) ^ 2 * KK * (KK + 1) / (2 * (ww - aa))) 0 = 1 - ee ^ 2 * KK * (KK + 1) / 8 := by
  have hder : HasDerivAt (fun aa ↦ ww * KK + aa - (ee * ww / 2) ^ 2 * KK * (KK + 1) / (2 * (ww - aa))) _ 0 :=
    ((hasDerivAt_id' _).const_add (ww * KK)).fun_sub ((hasDerivAt_const _ ((ee * ww / 2) ^ 2 * KK * (KK + 1))).fun_div (((hasDerivAt_id' _).const_sub ww).const_mul 2) (by positivity))
  rw [hder.deriv]
  grind

/-- For the component Λ = +1, where n₊ = (NN + KK − 2)/2 and n₋ = (NN − KK)/2, the second-order diagonal shift with aa neglected in the denominators equals −ee²·ww·NN(1 + KK)/8. -/
theorem second_order_shift_for_lambda_plus_one (ww ee KK NN : ℝ) (hww : 0 < ww) (hee : 0 < ee) (hKK : 0 < KK) (hNN : 0 < NN) :
    (ee * ww / 2) ^ 2 / (2 * ww) * ((NN - KK) * (NN - KK - 2) - (NN + KK) * (NN + KK + 2)) / 4 = (-ee ^ 2) * ww * NN * (1 + KK) / 8 := by
  field_simp
  ring

/-- For the component Λ = −1, where n₊ = (NN + KK)/2 and n₋ = (NN − KK − 2)/2, the second-order diagonal shift with aa neglected in the denominators equals −ee²·ww·NN(1 − KK)/8. -/
theorem second_order_shift_for_lambda_minus_one (ww ee KK NN : ℝ) (hww : 0 < ww) (hee : 0 < ee) (hKK : 0 < KK) (hNN : 0 < NN) :
    (ee * ww / 2) ^ 2 / (2 * ww) * ((NN + KK) * (NN + KK - 2) - (NN - KK) * (NN - KK + 2)) / 4 = (-ee ^ 2) * ww * NN * (1 - KK) / 8 := by
  field_simp
  ring

end SecondOrderRennerTellerShiftsAnd
